import Mathlib

/-!
# Hard segments and chain length in a cast polyurethane

A diisocyanate reacts with a diol polyol to give a prepolymer, which a diamine then cures. D, P and C are the molar masses of diisocyanate, polyol (number average) and diamine. r > 1 is the molar ratio of NCO to OH groups in the prepolymer step, and x is the number of moles of diamine per mole of residual NCO pairs, with 0 < x ≤ 1. Per mole of polyol, the matrix contains r moles of diisocyanate and x(r − 1) moles of diamine. Both count as hard segment, and the polyol counts as soft segment. All OH and NH₂ groups react with NCO by addition, without side reactions or rings. In the prepolymer step, each NCO group reacts independently with probability 1/r.
-/

open Real

namespace HardSegmentsAndChainLengthIn

/-- The derivative of the hard-segment mass fraction with respect to the diamine ratio x, at fixed r, is P(r − 1)C divided by the square of the total mass per mole of polyol. -/
theorem deriv_hard_segment_fraction_wrt_diamine_ratio (r x D P C : ℝ) (hr : 0 < r) (hx : 0 < x) (hD : 0 < D) (hP : 0 < P) (hC : 0 < C)
    (hne : r * D + P + x * (r - 1) * C ≠ 0) (hne1 : (r * D + P + x * (r - 1) * C) ^ 2 ≠ 0) :
    deriv (fun x ↦ (r * D + x * (r - 1) * C) / (r * D + P + x * (r - 1) * C)) x = P * (r - 1) * C / (r * D + P + x * (r - 1) * C) ^ 2 := by
  have hder : HasDerivAt (fun x ↦ (r * D + x * (r - 1) * C) / (r * D + P + x * (r - 1) * C)) _ x :=
    ((((hasDerivAt_id' _).mul_const (r - 1)).mul_const C).const_add (r * D)).fun_div ((((hasDerivAt_id' _).mul_const (r - 1)).mul_const C).const_add (r * D + P)) hne
  rw [hder.deriv]
  ring

/-- Diisocyanate molecules with both NCO groups reacted and those with exactly one reacted together account for 2 moles of reacted NCO groups per mole of polyol. -/
theorem reacted_nco_from_doubly_and_singly_reacted_diisocyanate (r : ℝ) (hr : 0 < r) :
    r * (2 * (1 / r) ^ 2 + 2 * (1 / r) * (1 - 1 / r)) = 2 := by
  field_simp
  ring

/-- The number-average molar mass of the cured matrix, written as total mass over the (r − 1)(1 − x) moles of chains, equals D + xC + (D + P)/(r − 1), all divided by 1 − x. -/
theorem number_average_molar_mass_eq_split_form (r x D P C : ℝ) (hr : 0 < r) (hx : 0 < x) (hD : 0 < D) (hP : 0 < P) (hC : 0 < C)
    (hne : (r - 1) * (1 - x) ≠ 0) (hne1 : 1 - x ≠ 0) (hne2 : r - 1 ≠ 0) :
    (r * D + P + x * (r - 1) * C) / ((r - 1) * (1 - x)) = (D + x * C + (D + P) / (r - 1)) / (1 - x) := by
  field_simp
  ring

end HardSegmentsAndChainLengthIn
